import Mathlib

/-!
# Poisson–Boltzmann free energy: ionic charge density and a two-site model of a charged sphere

A sphere of charge Q, surrounded by an ion-free layer of capacitance C, lies in a 1:1 electrolyte of ideal point ions with reservoir density c per species. With elementary charge e, thermal energy kT and mean potential φ, u = eφ/kT is the reduced potential. Where ions have access, their excess osmotic pressure is ΔΠ = ckT(exp(−u) + exp(u) − 2), and their charge density is −∂ΔΠ/∂φ.

A two-site model gives the sphere the potential φ₀ and replaces the electrolyte by one site at potential φ₁, holding N ions at zero potential. Its free-energy function is

g = Qφ₀ − ½C(φ₀ − φ₁)² − NkT(cosh(eφ₁/kT) − 1).

In the theorems, v = eφ₀/kT, zs = Q/e, ns = N and ms = e²/(CkT). The value eφ₁/kT = arsinh(zs/ns) makes the ionic charge cancel Q.
-/

open Real

namespace PoissonBoltzmannFreeEnergyIonicCharge

/-- For u > 0, minus the derivative of the reduced excess osmotic pressure ΔΠ/(ckT) with respect to u equals −2 sinh u, the ionic charge density in units of ce. -/
theorem neg_deriv_osmotic_pressure_eq_neg_two_sinh (u : ℝ) (hu : 0 < u) :
    -deriv (fun u ↦ exp (-u) + exp u - 2) u = (-2) * sinh u := by
  have hder : HasDerivAt (fun u ↦ exp (-u) + exp u - 2) _ u :=
    ((hasDerivAt_id' _).fun_neg.exp.fun_add (hasDerivAt_id' _).exp).sub_const 2
  rw [hder.deriv]
  simp only [Real.sinh_eq, Real.cosh_eq, Real.tanh_eq_sinh_div_cosh]
  field_simp
  ring

/-- For positive ns, ms and zs, with the reduced electrolyte potential held at arsinh(zs/ns), the derivative of g/kT with respect to the reduced sphere potential v vanishes at v = ms·zs + arsinh(zs/ns). This is written as the derivative plus 1 being equal to 1. -/
theorem two_site_free_energy_stationary_in_sphere_potential (ns ms zs : ℝ) (hns : 0 < ns) (hms : 0 < ms) (hzs : 0 < zs) :
    deriv (fun v ↦ zs * v - (v - arsinh (zs / ns)) ^ 2 / (2 * ms) - ns * (cosh (arsinh (zs / ns)) - 1)) (ms * zs + arsinh (zs / ns)) + 1 = 1 := by
  have hder : HasDerivAt (fun v ↦ zs * v - (v - arsinh (zs / ns)) ^ 2 / (2 * ms) - ns * (cosh (arsinh (zs / ns)) - 1)) _ (ms * zs + arsinh (zs / ns)) :=
    (((hasDerivAt_id' _).const_mul zs).fun_sub ((((hasDerivAt_id' _).sub_const (arsinh (zs / ns))).fun_pow 2).div_const (2 * ms))).sub_const (ns * (cosh (arsinh (zs / ns)) - 1))
  rw [hder.deriv]
  field_simp
  ring

end PoissonBoltzmannFreeEnergyIonicCharge
